import Mathlib

/-!
# Dopant segregation and radial resistivity error in the Burton–Prim–Slichter model

A doped silicon crystal grows at constant speed vv with a planar interface in local equilibrium (segregation coefficient kk). Steady one-dimensional diffusion (diffusivity DD) and flow carry dopant within a melt layer of thickness bb; beyond it the melt is mixed, with concentration CL. Melt and crystal have equal densities, and nothing diffuses in the crystal.

Cs is the crystal's dopant concentration, prof the melt concentration at distance z from the interface, and keS the effective segregation coefficient Cs/CL. For a single, fully ionised donor the resistivity is rhoS = 1/(qq·mob·keS·CL), with elementary charge qq and constant electron mobility mob.

With the dimensionless thickness x = vv·bb/DD, the effective segregation coefficient is kx = kk/(kk + (1 − kk)·exp(−x)). The sensitivity is Sx = x·(1 − kx): a layer thicker by δb at the rim gives a first-order relative resistivity difference −Sx·δb/bb between rim and axis.
-/

open Real

namespace DopantSegregationAndRadialResistivityError

/-- For the profile Cs·(1 + (1 − kk)/kk·exp(−vv·z/DD)), the dopant flux towards the interface by diffusion and flow equals the incorporation rate vv·Cs at every distance z > 0. -/
theorem concentration_profile_satisfies_flux_balance (z vv DD Cs kk prof : ℝ) (hz : 0 < z) (hvv : 0 < vv) (hDD : 0 < DD) (hCs : 0 < Cs)
    (hkk : 0 < kk) (eprof : prof = Cs * (1 + (1 - kk) / kk * exp ((-vv) * z / DD))) :
    DD * deriv (fun z ↦ Cs * (1 + (1 - kk) / kk * exp ((-vv) * z / DD))) z + vv * prof = vv * Cs := by
  subst eprof
  have hder : HasDerivAt (fun z ↦ Cs * (1 + (1 - kk) / kk * exp ((-vv) * z / DD))) _ z :=
    (((((hasDerivAt_id' _).const_mul (-vv)).div_const DD).exp.const_mul ((1 - kk) / kk)).const_add 1).const_mul Cs
  rw [hder.deriv]
  field_simp
  ring

/-- The ratio of the crystal concentration to the value of the profile at the outer edge of the layer is keS = kk/(kk + (1 − kk)·exp(−vv·bb/DD)). -/
theorem effective_segregation_coefficient_from_profile (bb vv DD Cs kk keS : ℝ) (hbb : 0 < bb) (hvv : 0 < vv) (hDD : 0 < DD) (hCs : 0 < Cs)
    (hkk : 0 < kk) (hne : kk + (1 - kk) * exp ((-vv) * bb / DD) ≠ 0)
    (hne1 : Cs * (1 + (1 - kk) / kk * exp ((-vv) * bb / DD)) ≠ 0)
    (ekeS : keS = kk / (kk + (1 - kk) * exp ((-vv) * bb / DD))) :
    Cs / (Cs * (1 + (1 - kk) / kk * exp ((-vv) * bb / DD))) = keS := by
  subst ekeS
  field_simp

/-- The logarithmic derivative of the effective segregation coefficient with respect to the dimensionless thickness, (dkx/dx)/kx, equals 1 − kx. -/
theorem log_derivative_of_effective_segregation_coefficient (x kk kx : ℝ) (hx : 0 < x) (hkk : 0 < kk) (hne : kk + (1 - kk) * exp (-x) ≠ 0)
    (hne1 : kx ≠ 0) (ekx : kx = kk / (kk + (1 - kk) * exp (-x))) :
    deriv (fun x ↦ kk / (kk + (1 - kk) * exp (-x))) x / kx = 1 - kx := by
  subst ekx
  have hder : HasDerivAt (fun x ↦ kk / (kk + (1 - kk) * exp (-x))) _ x :=
    (hasDerivAt_const _ kk).fun_div (((hasDerivAt_id' _).fun_neg.exp.const_mul (1 - kk)).const_add kk) hne
  rw [hder.deriv]
  field_simp
  ring

/-- At fixed growth speed, diffusivity and mixed-melt concentration, the relative change of resistivity per unit layer thickness is −(1 − keS)·vv/DD. -/
theorem log_derivative_of_resistivity_in_layer_thickness (bb vv DD CL mob qq kk keS rhoS : ℝ) (hbb : 0 < bb) (hvv : 0 < vv) (hDD : 0 < DD)
    (hCL : 0 < CL) (hmob : 0 < mob) (hqq : 0 < qq) (hkk : 0 < kk)
    (hne : kk + (1 - kk) * exp ((-vv) * bb / DD) ≠ 0) (hne1 : qq * mob * keS * CL ≠ 0)
    (hne2 : rhoS ≠ 0)
    (hne3 : qq * mob * (kk / (kk + (1 - kk) * exp ((-vv) * bb / DD))) * CL ≠ 0)
    (ekeS : keS = kk / (kk + (1 - kk) * exp ((-vv) * bb / DD)))
    (erhoS : rhoS = 1 / (qq * mob * keS * CL)) :
    deriv (fun bb ↦ 1 / (qq * mob * (kk / (kk + (1 - kk) * exp ((-vv) * bb / DD))) * CL)) bb / rhoS = (-(1 - keS)) * vv / DD := by
  subst erhoS ekeS
  have hder : HasDerivAt (fun bb ↦ 1 / (qq * mob * (kk / (kk + (1 - kk) * exp ((-vv) * bb / DD))) * CL)) _ bb :=
    (hasDerivAt_const _ 1).fun_div ((((hasDerivAt_const _ kk).fun_div (((((hasDerivAt_id' _).const_mul (-vv)).div_const DD).exp.const_mul (1 - kk)).const_add kk) hne).const_mul (qq * mob)).mul_const CL) hne3
  rw [hder.deriv]
  grind

/-- The logarithmic response of the sensitivity to the dimensionless thickness, x·(dSx/dx)/Sx, equals 1 − kx·x. -/
theorem log_log_slope_of_sensitivity (x kk kx Sx : ℝ) (hx : 0 < x) (hkk : 0 < kk) (hne : kk + (1 - kk) * exp (-x) ≠ 0)
    (hne1 : Sx ≠ 0) (ekx : kx = kk / (kk + (1 - kk) * exp (-x))) (eSx : Sx = x * (1 - kx)) :
    x * deriv (fun x ↦ x * (1 - kk / (kk + (1 - kk) * exp (-x)))) x / Sx = 1 - kx * x := by
  subst eSx ekx
  have hder : HasDerivAt (fun x ↦ x * (1 - kk / (kk + (1 - kk) * exp (-x)))) _ x :=
    (hasDerivAt_id' _).fun_mul (((hasDerivAt_const _ kk).fun_div (((hasDerivAt_id' _).fun_neg.exp.const_mul (1 - kk)).const_add kk) hne).const_sub 1)
  rw [hder.deriv]
  grind

/-- The sensitivity Sx = x·(1 − kx) can be written as kx·((1 − kk)/kk)·x·exp(−x). -/
theorem sensitivity_in_exponential_form (x kk kx Sx : ℝ) (hx : 0 < x) (hkk : 0 < kk) (hne : kk + (1 - kk) * exp (-x) ≠ 0)
    (ekx : kx = kk / (kk + (1 - kk) * exp (-x))) (eSx : Sx = x * (1 - kx)) :
    Sx = kx * (1 - kk) / kk * x * exp (-x) := by
  subst eSx ekx
  field_simp
  ring

end DopantSegregationAndRadialResistivityError
